import Mathlib

/-!
# An atom before a flat wall: the dipole image energy and the image factor of a dielectric

A small neutral atom lies at distance z from a flat wall. Fields are electrostatic, and atomic units are used. For a grounded perfect conductor, the image energy in the dipole limit is W = −(ax² + ay² + 2az²)/(16z³). Here ax, ay, az are the components of the atom's total dipole D, treated as real numbers, with az along the surface normal. Averaging W over the atomic state gives −C₃/z³, which defines the Lennard-Jones coefficient C₃.

For a dielectric wall, r denotes the relative permittivity, taken real and positive. A charge q has the image −βq, and the potential inside the wall is that of a charge τq at the original position. Continuity of the potential requires τ = 1 − β, and continuity of the normal displacement field requires 1 + β = rτ.
-/

open Real

namespace AnAtomBeforeAFlatWall

/-- The coefficient (ax² + ay² + 2az²)/16 of −1/z³ in the image energy equals the scalar part D²/12 plus the rank-2 part Q/48, where D² = ax² + ay² + az² and Q = 3az² − D². -/
theorem image_energy_coefficient_eq_scalar_add_rank_two (ax ay az : ℝ) :
    (ax ^ 2 + ay ^ 2 + 2 * az ^ 2) / 16 = (ax ^ 2 + ay ^ 2 + az ^ 2) / 12 + (3 * az ^ 2 - (ax ^ 2 + ay ^ 2 + az ^ 2)) / 48 := by
  ring

/-- For a wall of permittivity r > 0, the image factor β = (r − 1)/(r + 1) satisfies the combined boundary condition 1 + β = r(1 − β). -/
theorem image_factor_satisfies_boundary_condition (r : ℝ) (hr : 0 < r) :
    1 + (r - 1) / (r + 1) = r * (1 - (r - 1) / (r + 1)) := by
  field_simp
  ring

end AnAtomBeforeAFlatWall
